import Mathlib

/-!
# Algebraic steps of the Gross–Oliveira–Kohn bound for state-averaged energies

State-averaged MCSCF minimises a weighted average of the energy expectation values of orthonormal trial states. The Gross–Oliveira–Kohn bound compares this average with the sum of the lowest exact levels with the same weights, taken in descending order.

Here ea, eb, ec, ed are exact eigenvalues of the Hamiltonian, counted upward. The first, second and third trial states have energy expectation values p, q, r and weights w1, w2, w3. For two trial states in a four-level space, na, nb, nc are the squared overlaps with the first, second and third exact eigenstates, each summed over both trial states. These occupations and that of the fourth level total 2, so the fourth is 2 − na − nb − nc. The theorems take all their variables to be positive, but assume no ordering of levels or weights and no normalisation of the weights.
-/

open Real

namespace AlgebraicStepsOfTheGrossOliveira

/-- For two trial states spread over four exact levels, the sum of their energies minus the two lowest levels equals (1 − na)(eb − ea) plus the occupations of the third and fourth levels, each multiplied by that level's energy relative to eb. -/
theorem two_state_energy_excess_measured_from_second_level (ea eb ec ed na nb nc : ℝ) (hea : 0 < ea) (heb : 0 < eb) (hec : 0 < ec) (hed : 0 < ed)
    (hna : 0 < na) (hnb : 0 < nb) (hnc : 0 < nc) :
    na * ea + nb * eb + nc * ec + (2 - na - nb - nc) * ed - ea - eb = (1 - na) * (eb - ea) + nc * (ec - eb) + (2 - na - nb - nc) * (ed - eb) := by
  ring

/-- The weighted sum of the differences between three trial energies and their exact levels equals the sum of the unweighted differences accumulated over the first one, two and three states, multiplied by w1 − w2, w2 − w3 and w3 respectively. -/
theorem weighted_energy_excess_in_terms_of_partial_sums (ea eb ec w1 w2 w3 p q r : ℝ) (hea : 0 < ea) (heb : 0 < eb) (hec : 0 < ec) (hw1 : 0 < w1)
    (hw2 : 0 < w2) (hw3 : 0 < w3) (hp : 0 < p) (hq : 0 < q) (hr : 0 < r) :
    w1 * (p - ea) + w2 * (q - eb) + w3 * (r - ec) = (w1 - w2) * (p - ea) + (w2 - w3) * (p + q - ea - eb) + w3 * (p + q + r - ea - eb - ec) := by
  ring

/-- Exchanging the weights w1 and w2 of the exact levels ea and eb changes their weighted sum by (w2 − w1)(ea − eb). -/
theorem energy_change_on_exchanging_two_weights (ea eb w1 w2 : ℝ) (hea : 0 < ea) (heb : 0 < eb) (hw1 : 0 < w1) (hw2 : 0 < w2) :
    w2 * ea + w1 * eb - (w1 * ea + w2 * eb) = (w2 - w1) * (ea - eb) := by
  ring

end AlgebraicStepsOfTheGrossOliveira
